import Mathlib

/-!
# Main-line weight and excitation energy of a two-electron ion after core photoabsorption

A two-electron ion with nuclear charge Zc absorbs a photon and loses one of its 1s electrons. The other, passive electron starts in a normalised 1s Slater orbital with exponent z. In the main line, the lowest final channel, it occupies a 1s orbital with exponent w. In the sudden approximation, the weight of each channel is the squared overlap of its final orbital with the initial one; for the main line this is (4zw/(z + w)²)³. The variational exponent before the absorption is z = Zc − 5/16. Afterwards the passive electron moves in the field of the nucleus alone, so that w = Zc and the main-line energy is −Zc²/2. Exponents are in atomic units and energies in hartree.
-/

open Real

namespace MainLineWeightAndExcitationEnergy

/-- The main-line weight for a change of the 1s exponent from z to w equals (1 − δ²)³, where δ = (w − z)/(w + z) is the difference of the exponents divided by their sum. -/
theorem main_line_weight_eq_exponent_contrast (z w : ℝ) (hz : 0 < z) (hw : 0 < w) :
    (4 * z * w / (z + w) ^ 2) ^ 3 = (1 - ((w - z) / (w + z)) ^ 2) ^ 3 := by
  field_simp
  ring

/-- With the exponents Zc − 5/16 before the absorption and Zc after it, the main-line weight equals (1 − 25/(32Zc − 5)²)³. -/
theorem main_line_weight_of_nuclear_charge (Zc : ℝ) (hZc : 0 < Zc) (hne : (2 * Zc - 5 / 16) ^ 2 ≠ 0) (hne1 : (32 * Zc - 5) ^ 2 ≠ 0) :
    (4 * (Zc - 5 / 16) * Zc / (2 * Zc - 5 / 16) ^ 2) ^ 3 = (1 - 25 / (32 * Zc - 5) ^ 2) ^ 3 := by
  grind

/-- The mean energy z²/2 − Zc·z of the passive electron in its initial orbital, in the field of the nucleus alone, lies (Zc − z)²/2 above the main-line energy −Zc²/2. -/
theorem mean_energy_above_main_line (z Zc : ℝ) (hz : 0 < z) (hZc : 0 < Zc) :
    z ^ 2 / 2 - Zc * z + Zc ^ 2 / 2 = (Zc - z) ^ 2 / 2 := by
  ring

end MainLineWeightAndExcitationEnergy
